import Mathlib

/-!
# Scaling a trial function in a Coulomb system, and the kinetic energy of an electron–hole pair

Point charges interact through 1/r potentials. A normalised trial function ψ of n coordinates has mean kinetic energy Ts > 0 and mean potential energy Vs, both taken before scaling. For a scale factor lam = λ > 0, the normalised function λ^(n/2)·ψ(λx) has mean energy E(λ) = λ²·Ts + λ·Vs; this expression is taken as a premise. For Vs < 0, the optimal scale is λ = −Vs/(2·Ts).

The last theorem concerns an exciton: an electron and a hole in isotropic parabolic bands, with masses ma and mb. Pc and qr are the components of the total and relative momentum along one axis, both assumed positive. The corresponding particle momenta are ma·Pc/(ma + mb) + qr and mb·Pc/(ma + mb) − qr. The theorems are algebraic identities between these real quantities.
-/

open Real

namespace ScalingATrialFunctionInA

/-- The mean energy λ²·Ts + λ·Vs of the scaled trial function equals Ts·(λ + Vs/(2·Ts))² − Vs²/(4·Ts). -/
theorem scaled_energy_completed_square (lam Ts Vs : ℝ) (hlam : 0 < lam) (hTs : 0 < Ts) :
    lam ^ 2 * Ts + lam * Vs = Ts * (lam + Vs / (2 * Ts)) ^ 2 - Vs ^ 2 / (4 * Ts) := by
  field_simp
  ring

/-- At λ = −Vs/(2·Ts), the energy expression λ²·Ts + λ·Vs takes the value −Vs²/(4·Ts). -/
theorem energy_at_optimal_scale (Ts Vs : ℝ) (hTs : 0 < Ts) :
    ((-Vs) / (2 * Ts)) ^ 2 * Ts + (-Vs) / (2 * Ts) * Vs = (-Vs ^ 2) / (4 * Ts) := by
  field_simp
  ring

/-- The unscaled energy Ts + Vs minus the optimally scaled energy −Vs²/(4·Ts) equals (2·Ts + Vs)²/(4·Ts). -/
theorem energy_gain_from_scaling (Ts Vs : ℝ) (hTs : 0 < Ts) :
    Ts + Vs + Vs ^ 2 / (4 * Ts) = (2 * Ts + Vs) ^ 2 / (4 * Ts) := by
  field_simp
  ring

/-- Along one axis, the kinetic energies of the electron and the hole add up to the centre-of-mass term Pc²/(2·(ma + mb)) plus the relative term qr²/(2μ), where μ = ma·mb/(ma + mb) is the reduced mass. -/
theorem kinetic_energy_splits_into_centre_of_mass_and_relative (ma mb Pc qr : ℝ) (hma : 0 < ma) (hmb : 0 < mb) (hPc : 0 < Pc) (hqr : 0 < qr) :
    (ma * Pc / (ma + mb) + qr) ^ 2 / (2 * ma) + (mb * Pc / (ma + mb) - qr) ^ 2 / (2 * mb) = Pc ^ 2 / (2 * (ma + mb)) + qr ^ 2 / (2 * ma * mb / (ma + mb)) := by
  field_simp
  ring

end ScalingATrialFunctionInA
